import Mathlib

/-!
# Saddle-point algebra for an electron ahead of the ballistic front in a hydrogen chain

An electron starts on site 0 of an infinite hydrogen chain with one orthonormal 1s orbital per site and nearest-neighbour hopping energy γ > 0. At time t its amplitude on site n is iⁿJₙ(x), where Jₙ is the Bessel function and x = 2γt/ħ is the position of the ballistic front. Schläfli's integral represents Jₙ(x) as a contour integral of exp φ(w)/(2πi), with φ(w) = x sinh w − nw.

In the theorems, n > 0 is the site index, treated as a real number. The site lies ahead of the front, and a > 0 is defined by x = n/cosh a. The steepest-descent path passes through the saddle w = a. For large n, the first relative correction to the Gaussian approximation there is taken as given: ε = 1/(8q) − 5n²/(24q³), with q = n tanh a.
-/

open Real

namespace SaddlePointAlgebraForAnElectron

/-- For x = n/cosh a, the exponent at the saddle, φ(a) = x sinh a − na, equals n(tanh a − a). -/
theorem exponent_at_saddle_ahead_of_front (n a : ℝ) (hn : 0 < n) (ha : 0 < a) :
    n * sinh a / cosh a - n * a = n * (tanh a - a) := by
  rw [Real.tanh_eq_sinh_div_cosh]
  field_simp

/-- With q = n tanh a, the correction ε = 1/(8q) − 5n²/(24q³) equals 1/n times the coefficient 1/(8 tanh a) − 5/(24 tanh³ a), which depends on a alone. -/
theorem first_correction_ahead_of_front_eq_coefficient_div_n (n a : ℝ) (hn : 0 < n) (ha : 0 < a) :
    1 / (8 * (n * tanh a)) - 5 * n ^ 2 / (24 * (n * tanh a) ^ 3) = (1 / (8 * tanh a) - 5 / (24 * (tanh a) ^ 3)) / n := by
  field_simp

end SaddlePointAlgebraForAnElectron
